import Mathlib

/-!
# Energies before and after the jump of a pinned vortex near the Labusch threshold

A vortex tip at radius r is tied to its undisturbed position x by a lattice spring of stiffness C and attracted by a defect well e_p(r). The curvature −e_p'' peaks at r_m; the Labusch parameter is κ = −e_p''(r_m)/C, and gam = e_p''''(r_m)/C > 0 (derivatives in r). Put s = r − r_m and δ = x − r_m − e_p'(r_m)/C. For κ slightly above 1, the energy divided by C is taken to fourth order in s, dropping an s-independent term:

−δ·s − (κ − 1)·s²/2 + gam·s⁴/24.

The length s0 > 0 is defined by κ − 1 = gam·s0²/2. At δ = (2/3)(κ − 1)·s0 the pinned minimum disappears at s = −s0, and the tip jumps to the remaining minimum at s = 2·s0. The theorems evaluate the quartic at these two points, with κ − 1 and δ substituted.
-/

open Real

namespace EnergiesBeforeAndAfterTheJump

/-- At δ = (2/3)(κ − 1)·s0, the quartic energy divided by C equals gam·s0⁴/8 at s = −s0, the point the tip leaves. -/
theorem quartic_energy_before_depinning_jump (gam s0 : ℝ) (hgam : 0 < gam) (hs0 : 0 < s0) :
    (-(2 / 3)) * (gam * s0 ^ 2 / 2) * s0 * (-s0) - gam * s0 ^ 2 / 2 * (-s0) ^ 2 / 2 + gam * (-s0) ^ 4 / 24 = gam * s0 ^ 4 / 8 := by
  ring

/-- At δ = (2/3)(κ − 1)·s0, the quartic energy divided by C equals −gam·s0⁴ at s = 2·s0, the point where the tip lands. -/
theorem quartic_energy_after_depinning_jump (gam s0 : ℝ) (hgam : 0 < gam) (hs0 : 0 < s0) :
    (-(2 / 3)) * (gam * s0 ^ 2 / 2) * s0 * (2 * s0) - gam * s0 ^ 2 / 2 * (2 * s0) ^ 2 / 2 + gam * (2 * s0) ^ 4 / 24 = (-gam) * s0 ^ 4 := by
  ring

end EnergiesBeforeAndAfterTheJump
